import Mathlib

/-!
# Thermal runaway of a diode after a surge

After a surge, a diode blocks a fixed reverse voltage. It has one temperature T, heat capacity C and thermal resistance R to a heat sink at constant temperature Tₐ. Its leakage power is P₀eˣ with x = (T − Tₐ)/T_c, where T_c is a constant temperature rise and RP₀/T_c < 1/e. The unstable stationary state lies at x = 1 + b with b > 0. The excess over it is y = x − (1 + b), and s is the time since reblocking divided by RC. The heat balance then reads dy/ds = (1 + b)(eʸ − 1) − y.

For y > 0, the reciprocal excess w = 1/y obeys dw/ds ≤ −bw − (1 + b)/2. Equality gives a linear comparison equation, whose solution starts from k = 1/y(0), the reciprocal of the initial excess.
-/

open Real

namespace ThermalRunawayOfADiodeAfter

/-- At the unstable stationary state, the derivative of the scaled heating rate dy/ds with respect to the excess y is b. -/
theorem heating_rate_slope_at_unstable_state (b : ℝ) (hb : 0 < b) :
    deriv (fun y ↦ (1 + b) * (exp y - 1) - y) 0 = b := by
  have hder : HasDerivAt (fun y ↦ (1 + b) * (exp y - 1) - y) _ 0 :=
    (((hasDerivAt_id' _).exp.sub_const 1).const_mul (1 + b)).fun_sub (hasDerivAt_id' _)
  rw [hder.deriv]
  norm_num

/-- For a positive excess y, the reciprocal of the scaled heating rate g = (1 + b)(eʸ − 1) − y is 1/b times the difference between 1/(eʸ − 1) and (eʸ − 1 − y)/((eʸ − 1)g). -/
theorem reciprocal_heating_rate_split (y b : ℝ) (hy : 0 < y) (hb : 0 < b) (hne : (1 + b) * (exp y - 1) - y ≠ 0)
    (hne1 : exp y - 1 ≠ 0) (hne2 : (exp y - 1) * ((1 + b) * (exp y - 1) - y) ≠ 0) :
    1 / ((1 + b) * (exp y - 1) - y) = (1 / (exp y - 1) - (exp y - 1 - y) / ((exp y - 1) * ((1 + b) * (exp y - 1) - y))) / b := by
  field_simp
  ring

/-- The function w(s) = (k + (1 + b)/(2b))e^(−bs) − (1 + b)/(2b) satisfies the linear comparison equation dw/ds = −bw − (1 + b)/2 at every scaled time s > 0. -/
theorem comparison_function_satisfies_linear_equation (b k s : ℝ) (hb : 0 < b) (hk : 0 < k) (hs : 0 < s) :
    deriv (fun s ↦ (k + (1 + b) / (2 * b)) * exp ((-b) * s) - (1 + b) / (2 * b)) s = (-b) * ((k + (1 + b) / (2 * b)) * exp ((-b) * s) - (1 + b) / (2 * b)) - (1 + b) / 2 := by
  have hder : HasDerivAt (fun s ↦ (k + (1 + b) / (2 * b)) * exp ((-b) * s) - (1 + b) / (2 * b)) _ s :=
    (((hasDerivAt_id' _).const_mul (-b)).exp.const_mul (k + (1 + b) / (2 * b))).sub_const ((1 + b) / (2 * b))
  rw [hder.deriv]
  field_simp
  ring

end ThermalRunawayOfADiodeAfter
